import Mathlib

/-!
# Direct terms and a rotated sea orbital in the Bogoliubov–Dirac–Fock model

The Bogoliubov–Dirac–Fock energy is a mean-field energy of electrons and positrons, measured from the free Dirac sea. Its direct terms are (α/2)D(ρ,ρ) − αD(ρ,ν), with α > 0 the coupling, D the Coulomb form, ρ the excess electron density and ν the external charge density. The first theorem treats a scalar version: g is α, the real numbers xa and xb stand for ρ and ν, and their ordinary product replaces D.

Replacing an occupied negative-energy orbital v by v cos θ + u sin θ, with u a positive-energy orbital, gives the excess density |v cos θ + u sin θ|² − |v|². In the second theorem, th is the angle θ, and xa and xb are the values of one spinor component of u and v, respectively, at one point, taken to be real.
-/

open Real

namespace DirectTermsAndARotatedSea

/-- For real numbers xa, xb and a coupling g > 0, the self-repulsion (g/2)·xa² plus the external term −g·xa·xb equals (g/2)·(xa − xb)² minus the self-energy (g/2)·xb² of the external charge. -/
theorem scalar_direct_terms_complete_square (xa xb g : ℝ) (hg : 0 < g) :
    g / 2 * xa ^ 2 - g * xa * xb = g / 2 * (xa - xb) ^ 2 - g / 2 * xb ^ 2 := by
  ring

/-- For real spinor components xa of u and xb of v, the contribution (xb·cos th + xa·sin th)² − xb² to the excess density has derivative 2·xa·xb with respect to the rotation angle th at th = 0. -/
theorem rotated_orbital_density_derivative_at_zero_angle (xa xb : ℝ) :
    deriv (fun th ↦ (xb * cos th + xa * sin th) ^ 2 - xb ^ 2) 0 = 2 * xa * xb := by
  have hder : HasDerivAt (fun th ↦ (xb * cos th + xa * sin th) ^ 2 - xb ^ 2) _ 0 :=
    ((((hasDerivAt_id' _).cos.const_mul xb).fun_add ((hasDerivAt_id' _).sin.const_mul xa)).fun_pow 2).sub_const (xb ^ 2)
  rw [hder.deriv]
  simp
  ring

end DirectTermsAndARotatedSea
